import Mathlib

/-!
# Current near a slit void in a metal film

A flat, effectively unbounded metal film of uniform thickness and conductivity carries a steady current. An insulating slit void of zero width and half-length aa lies across the current, on the y axis and centred at the origin. Far from the slit, the current density is jj along +x.

Near the upper slit tip, r is the distance from the tip and th the angle around it, measured from the downstream face, with th = π straight ahead of the slit. The leading terms of the current density there are jj·√(aa/(2r))·cos(th/2) radially and −jj·√(aa/(2r))·sin(th/2) in the direction of increasing th.

The flow around the whole slit has a complex potential W, whose derivative with respect to z = x + iy is j_x − i·j_y. Both z and W are written through a mapping variable, and k is a positive real value of it.
-/

open Real

namespace CurrentNearASlitVoidIn

/-- The leading-order current density near the slit tip has zero divergence in polar coordinates. -/
theorem slit_tip_current_divergence_eq_zero (r th aa jj : ℝ) (hr : 0 < r) (hth : 0 < th) (haa : 0 < aa) (hjj : 0 < jj) :
    deriv (fun r ↦ r * (jj * √(aa / (2 * r)) * cos (th / 2))) r / r + deriv (fun th ↦ (-jj) * √(aa / (2 * r)) * sin (th / 2)) th / r = 0 := by
  have hder1 : HasDerivAt (fun r ↦ r * (jj * √(aa / (2 * r)) * cos (th / 2))) _ r :=
    (hasDerivAt_id' _).fun_mul (((((hasDerivAt_const _ aa).fun_div ((hasDerivAt_id' _).const_mul 2) (by positivity)).sqrt (by positivity)).const_mul jj).mul_const (cos (th / 2)))
  have hder2 : HasDerivAt (fun th ↦ (-jj) * √(aa / (2 * r)) * sin (th / 2)) _ th :=
    ((hasDerivAt_id' _).div_const 2).sin.const_mul ((-jj) * √(aa / (2 * r)))
  rw [hder1.deriv, hder2.deriv]
  grind

/-- With z = (aa/2)(k − 1/k) and W/jj = (aa/2)(k + 1/k), the potential and the position satisfy (W/jj)² = z² + aa² for positive real k. -/
theorem slit_map_potential_sq_eq_position_sq_add_half_length_sq (aa k : ℝ) (haa : 0 < aa) (hk : 0 < k) :
    (aa / 2 * (k + 1 / k)) ^ 2 = (aa / 2 * (k - 1 / k)) ^ 2 + aa ^ 2 := by
  field_simp
  ring

end CurrentNearASlitVoidIn
